import Mathlib

/-!
# Edge feedback in lithography with a second-neighbour coupling

A line edge is cut into an even number of equivalent fragments, joined periodically. A fragment's printed position responds linearly to mask displacements, with coefficients m0 (its own), m1 (each nearest neighbour) and m2 (each second neighbour), here taken positive. Each iteration moves every fragment by −g times its error, g being the gain. This multiplies the Fourier mode of angle θ by 1−gλ, where λ = m0 + 2·m1·cos(θ) + 2·m2·cos(2θ). Assuming 4·m2 ≤ m1, the extreme eigenvalues are λ± = m0+2·m2±2·m1 (uniform and alternating modes). The contraction factor is the largest |1−gλ|. For λ₋ > 0 it is smallest at the best gain 1/(m0+2·m2), where it equals 2·m1/(m0+2·m2). In the derivative of the eigenvalue, y is cos(θ); in the derivatives of the two ratios, y is the second-neighbour coupling, replacing m2.
-/

open Real

namespace EdgeFeedbackInLithographyWithA

/-- The eigenvalue, written as m0 − 2·m2 + 2·m1·y + 4·m2·y² with y = cos θ, has derivative 2·m1 + 8·m2·y with respect to y. -/
theorem eigenvalue_deriv_wrt_cos_theta (m0 m1 m2 y : ℝ) (hm0 : 0 < m0) (hm1 : 0 < m1) (hm2 : 0 < m2) :
    deriv (fun y ↦ m0 - 2 * m2 + 2 * m1 * y + 4 * m2 * y ^ 2) y = 2 * m1 + 8 * m2 * y := by
  have hder : HasDerivAt (fun y ↦ m0 - 2 * m2 + 2 * m1 * y + 4 * m2 * y ^ 2) _ y :=
    (((hasDerivAt_id' _).const_mul (2 * m1)).const_add (m0 - 2 * m2)).fun_add (((hasDerivAt_id' _).fun_pow 2).const_mul (4 * m2))
  rw [hder.deriv]
  ring

/-- The best gain 1/(m0 + 2y), divided by its nearest-neighbour value 1/m0, has derivative −2/m0 with respect to the second-neighbour coupling y at y = 0. -/
theorem best_gain_ratio_deriv_at_zero_coupling (m0 : ℝ) (hm0 : 0 < m0) (hne : m0 + 2 * 0 ≠ 0) :
    deriv (fun y ↦ 1 / (m0 + 2 * y) / (1 / m0)) 0 = (-2) / m0 := by
  have hder : HasDerivAt (fun y ↦ 1 / (m0 + 2 * y) / (1 / m0)) _ 0 :=
    ((hasDerivAt_const _ 1).fun_div (((hasDerivAt_id' _).const_mul 2).const_add m0) (by positivity)).div_const (1 / m0)
  rw [hder.deriv]
  field_simp
  ring

/-- The best contraction factor 2·m1/(m0 + 2y), divided by its nearest-neighbour value 2·m1/m0, has derivative −2/m0 with respect to the second-neighbour coupling y at y = 0. -/
theorem best_contraction_ratio_deriv_at_zero_coupling (m0 m1 : ℝ) (hm0 : 0 < m0) (hm1 : 0 < m1) (hne : m0 + 2 * 0 ≠ 0) :
    deriv (fun y ↦ 2 * m1 / (m0 + 2 * y) / (2 * m1 / m0)) 0 = (-2) / m0 := by
  have hder : HasDerivAt (fun y ↦ 2 * m1 / (m0 + 2 * y) / (2 * m1 / m0)) _ 0 :=
    ((hasDerivAt_const _ (2 * m1)).fun_div (((hasDerivAt_id' _).const_mul 2).const_add m0) (by positivity)).div_const (2 * m1 / m0)
  rw [hder.deriv]
  field_simp
  ring

/-- At the gain g = 1/m0, the multiplier 1 − gλ₋ of the alternating mode equals 2·(m1 − m2)/m0. -/
theorem alternating_mode_multiplier_at_untuned_gain (m0 m1 m2 : ℝ) (hm0 : 0 < m0) (hm1 : 0 < m1) (hm2 : 0 < m2) :
    1 - (m0 + 2 * m2 - 2 * m1) / m0 = 2 * (m1 - m2) / m0 := by
  field_simp
  ring

/-- At the gain g = 1/m0, the quantity gλ₊ − 1, which is minus the multiplier of the uniform mode, equals 2·(m1 + m2)/m0. -/
theorem uniform_mode_negated_multiplier_at_untuned_gain (m0 m1 m2 : ℝ) (hm0 : 0 < m0) (hm1 : 0 < m1) (hm2 : 0 < m2) :
    (m0 + 2 * m2 + 2 * m1) / m0 - 1 = 2 * (m1 + m2) / m0 := by
  field_simp
  ring

/-- The value 2·(m1 + m2)/m0 of gλ₊ − 1 at the gain g = 1/m0 equals the best nearest-neighbour contraction factor 2·m1/m0 times 1 + m2/m1. -/
theorem untuned_factor_eq_nearest_neighbour_factor_mul (m0 m1 m2 : ℝ) (hm0 : 0 < m0) (hm1 : 0 < m1) (hm2 : 0 < m2) :
    2 * (m1 + m2) / m0 = 2 * m1 / m0 * (1 + m2 / m1) := by
  field_simp

end EdgeFeedbackInLithographyWithA
